import Mathlib

/-!
# Cu–Ag deposition on a rotating disk: near-wall flow and the error from counting electrons as atoms

A rotating disk collects Cu from Cu²⁺ and Ag from Ag⁺, both at their limiting currents, in steady, laminar, incompressible flow. At distance sx from the axis and small height y above the disk, the von Kármán flow has radial velocity Ks·sx·y and normal velocity −Ks·y², so the wall shear rate is Ks·sx. Here Ks is a single constant, a·Ω^(3/2)·ν^(−1/2), with Ω the angular speed, ν the kinematic viscosity and a a pure number.

The symbol q is the correct atomic ratio Cu/Ag in the film, equal to the ratio of the molar fluxes, so the copper fraction is q/(1 + q). Since a copper atom takes two electrons and a silver atom one, wrongly equating the atomic ratio with the ratio of the currents gives 2q instead of q. All four symbols sx, y, Ks and q are positive.
-/

open Real

namespace CuAgDepositionOnARotating

/-- The radial velocity u = Ks·sx·y and the normal velocity v = −Ks·y² satisfy the axisymmetric continuity equation (1/sx)·∂(sx·u)/∂sx = −∂v/∂y. -/
theorem near_wall_disk_flow_satisfies_continuity (sx y Ks : ℝ) (hsx : 0 < sx) (hy : 0 < y) (hKs : 0 < Ks) :
    deriv (fun sx ↦ sx * Ks * sx * y) sx / sx = -deriv (fun y ↦ (-Ks) * y ^ 2) y := by
  have hder1 : HasDerivAt (fun sx ↦ sx * Ks * sx * y) _ sx :=
    (((hasDerivAt_id' _).mul_const Ks).fun_mul (hasDerivAt_id' _)).mul_const y
  have hder2 : HasDerivAt (fun y ↦ (-Ks) * y ^ 2) _ y :=
    ((hasDerivAt_id' _).fun_pow 2).const_mul (-Ks)
  rw [hder1.deriv, hder2.deriv]
  field_simp
  ring

/-- On the disk, where the distance from the axis is r = sx and the wall shear rate is β = Ks·sx, the near-wall expression −(y²/(2r))·d(rβ)/dsx for the normal velocity equals −Ks·y². -/
theorem normal_velocity_from_disk_shear_rate (sx y Ks : ℝ) (hsx : 0 < sx) (hy : 0 < y) (hKs : 0 < Ks) :
    (-y ^ 2) / (2 * sx) * deriv (fun sx ↦ sx * Ks * sx) sx = (-Ks) * y ^ 2 := by
  have hder : HasDerivAt (fun sx ↦ sx * Ks * sx) _ sx :=
    ((hasDerivAt_id' _).mul_const Ks).fun_mul (hasDerivAt_id' _)
  rw [hder.deriv]
  field_simp
  ring

/-- The copper fraction computed from the doubled atomic ratio 2q exceeds the one computed from the correct ratio q by 1/(3 + 2q + 1/q). -/
theorem copper_fraction_error_from_doubled_atomic_ratio (q : ℝ) (hq : 0 < q) :
    2 * q / (1 + 2 * q) - q / (1 + q) = 1 / (3 + 2 * q + 1 / q) := by
  field_simp
  ring

end CuAgDepositionOnARotating
